import Mathlib

/-!
# Surface core-level shifts: ion charges, segregation energy and surface energies

In the equivalent-core approximation, the fully screened surface core-level shift of a metal A equals the segregation energy of an impurity B with nuclear charge one higher. Nuclei are fixed; cores are frozen, spherical and non-overlapping. Za, Zb are two ions' nuclear charges, Na, Nb their core electron numbers.

In the bond model, the energy sums nearest-neighbour bond energies JAA, JAB, JBB; cb and cs are the bulk and surface coordination numbers. Substituting B for A at coordination c costs c·(JAB−JAA). Pure X (A or B) has bulk energy cb·JXX/2 per atom and surface energy −(cb−cs)·JXX/2 per surface atom.

In the rectangular d-band model with neutral sites, n counts d electrons per atom, Wd is the bulk bandwidth and Wt the surface bandwidth. The d-band surface energy per surface atom is (Wd−Wt)·n·(10−n)/20.
-/

open Real

namespace SurfaceCoreLevelShiftsIonCharges

/-- The nucleus–nucleus, nucleus–core and core–core charge products in the Coulomb energy of two ions add up to the product of the ionic charges Za − Na and Zb − Nb. -/
theorem ion_pair_charge_terms_factor_into_ionic_charges (Za Zb Na Nb : ℝ) :
    Za * Zb - Za * Nb - Na * Zb + Na * Nb = (Za - Na) * (Zb - Nb) := by
  ring

/-- In the bond model, the bulk energy of solution, which is the cost of a bulk substitution minus the difference of the bulk energies per atom of B and A, equals cb·(JAB − (JAA + JBB)/2). -/
theorem bond_model_bulk_solution_energy (cb JAA JAB JBB : ℝ) (hcb : 0 < cb) :
    cb * (JAB - JAA) - cb * (JBB - JAA) / 2 = cb * (JAB - (JAA + JBB) / 2) := by
  ring

/-- In the bond model, the surface energy of solution, which is the cost of a surface substitution minus the differences between B and A in bulk energy and in surface energy, equals cs·(JAB − (JAA + JBB)/2). -/
theorem bond_model_surface_solution_energy (cs cb JAA JAB JBB : ℝ) (hcs : 0 < cs) (hcb : 0 < cb) :
    cs * (JAB - JAA) - cb * (JBB - JAA) / 2 + (cb - cs) * (JBB - JAA) / 2 = cs * (JAB - (JAA + JBB) / 2) := by
  ring

/-- At fixed bandwidths, the derivative of the d-band surface energy with respect to the filling n is (Wd − Wt)·(5 − n)/10. -/
theorem d_band_surface_energy_derivative_wrt_filling (Wd Wt n : ℝ) (hWd : 0 < Wd) (hWt : 0 < Wt) (hn : 0 < n) :
    deriv (fun n ↦ (Wd - Wt) * n * (10 - n) / 20) n = (Wd - Wt) * (5 - n) / 10 := by
  have hder : HasDerivAt (fun n ↦ (Wd - Wt) * n * (10 - n) / 20) _ n :=
    (((hasDerivAt_id' _).const_mul (Wd - Wt)).fun_mul ((hasDerivAt_id' _).const_sub 10)).div_const 20
  rw [hder.deriv]
  ring

end SurfaceCoreLevelShiftsIonCharges
